import Mathlib

/-!
# Parabolic states of a hydrogen-like atom: steps towards the linear Stark effect

A nonrelativistic electron is bound to a point charge Ze; atomic units are used. Zq is Z, and nq is the shell number n, with zero-field energy Eₙ = −Z²/(2n²). The variables xi and eta are the parabolic coordinates ξ = r + z and η = r − z, so z = (ξ − η)/2 and the distance from the z axis is ρ = √(ξη).

Parabolic states contain orthonormal Laguerre functions fₚ(u), with u = Zξ/n or Zη/n. Here pq is the index p, and mu is μ = |m|, the magnitude of the magnetic quantum number. These functions obey u·fₚ = sₚfₚ − bₚ₊₁fₚ₊₁ − bₚfₚ₋₁, with sₚ = 2p + μ + 1 and bₚ = √(p(p + μ)). The squared coefficients add up to ∫u²fₚ² du, which enters the permanent dipole. All variables in the theorems are positive reals.
-/

open Real

namespace ParabolicStatesOfAHydrogenLike

/-- For ξ, η > 0, the factor ρ·(∂ρ/∂η · ∂z/∂ξ − ∂ρ/∂ξ · ∂z/∂η) of the volume element in parabolic coordinates equals (ξ + η)/4. -/
theorem parabolic_volume_element_factor (xi eta : ℝ) (hxi : 0 < xi) (heta : 0 < eta) :
    √(xi * eta) * (deriv (fun eta ↦ √(xi * eta)) eta * deriv (fun xi ↦ (xi - eta) / 2) xi - deriv (fun xi ↦ √(xi * eta)) xi * deriv (fun eta ↦ (xi - eta) / 2) eta) = (xi + eta) / 4 := by
  have hder1 : HasDerivAt (fun eta ↦ √(xi * eta)) _ eta :=
    ((hasDerivAt_id' _).const_mul xi).sqrt (by positivity)
  have hder2 : HasDerivAt (fun xi ↦ (xi - eta) / 2) _ xi :=
    ((hasDerivAt_id' _).sub_const eta).div_const 2
  have hder3 : HasDerivAt (fun xi ↦ √(xi * eta)) _ xi :=
    ((hasDerivAt_id' _).mul_const eta).sqrt (by positivity)
  have hder4 : HasDerivAt (fun eta ↦ (xi - eta) / 2) _ eta :=
    ((hasDerivAt_id' _).const_sub xi).div_const 2
  rw [hder1.deriv, hder2.deriv, hder3.deriv, hder4.deriv]
  field_simp
  ring

/-- For p, μ > 0, the squared coefficients of the three-term recurrence add up to sₚ² + bₚ₊₁² + bₚ² = (3sₚ² + 1 − μ²)/2. -/
theorem laguerre_recurrence_sum_of_squared_coefficients (mu pq : ℝ) (hmu : 0 < mu) (hpq : 0 < pq) :
    (2 * pq + mu + 1) ^ 2 + (pq + 1) * (pq + mu + 1) + pq * (pq + mu) = (3 * (2 * pq + mu + 1) ^ 2 + 1 - mu ^ 2) / 2 := by
  ring

/-- With Eₙ = −Z²/(2n²), the gap between neighbouring shells is Eₙ₊₁ − Eₙ = Z²(2n + 1)/(2n²(n + 1)²). -/
theorem zero_field_gap_between_adjacent_shells (Zq nq : ℝ) (hZq : 0 < Zq) (hnq : 0 < nq) :
    Zq ^ 2 / (2 * nq ^ 2) - Zq ^ 2 / (2 * (nq + 1) ^ 2) = Zq ^ 2 * (2 * nq + 1) / (2 * nq ^ 2 * (nq + 1) ^ 2) := by
  field_simp
  ring

end ParabolicStatesOfAHydrogenLike
